import Mathlib

/-!
# Neck geometry and surface-diffusion current between two sintering spheres

Two equal spheres of radius Rs, centres fixed, sinter by surface diffusion. Their neck has radius xs; u = xs/Rs. Its profile is a circular arc tangent to both spheres at the rims. In units of Rs, rho is the arc's radius and cc its centre's distance from the axis; cp = d(cc)/du and ep = rho/cc. The arc angle th is measured from the neck's bottom (narrowest circle); bet is its cosine at the rim. The driving difference dK is the sum of principal curvatures on a sphere minus that at the bottom, in units of 1/Rs. Bs = DₛδₛγΩ/(k_BT) combines surface diffusivity, diffusion-layer thickness, surface energy, atomic volume and temperature. Matter conservation requires a surface current of g(th) times the arc's radius times its centre's speed. With G the integral of g from bottom to rim, du/dt = Bs·dK/(Rs⁴·rho²·cp·G). PP abbreviates (1−u+u²/2)/((1−u)⁴(1−3u/2+u²)).
-/

open Real

namespace NeckGeometryAndSurfaceDiffusionCurrent

/-- With rho = u²/(2(1 − u)) and cc = u + rho, the condition (1 + rho)² = 1 + cc² for the arc to touch the spheres holds. -/
theorem arc_radius_satisfies_tangency_condition (u rho cc : ℝ) (hu : 0 < u) (hne : 2 * (1 - u) ≠ 0) (erho : rho = u ^ 2 / (2 * (1 - u)))
    (ecc : cc = u + rho) :
    (1 + rho) ^ 2 = 1 + cc ^ 2 := by
  subst ecc erho
  grind

/-- For the arc radius rho = u²/(2(1 − u)), the arc's centre lies at the distance cc = u + rho = u(2 − u)/(2(1 − u)) from the axis, in units of the sphere radius. -/
theorem arc_centre_distance_from_axis (u rho cc : ℝ) (hu : 0 < u) (hne : 2 * (1 - u) ≠ 0) (erho : rho = u ^ 2 / (2 * (1 - u)))
    (ecc : cc = u + rho) :
    cc = u * (2 - u) / (2 * (1 - u)) := by
  subst ecc erho
  grind

/-- The cosine of the rim angle, cc/(1 + rho), equals u(2 − u)/(2 − 2u + u²). -/
theorem rim_angle_cosine_in_relative_neck_radius (u bet rho cc : ℝ) (hu : 0 < u) (hne : 2 - 2 * u + u ^ 2 ≠ 0) (hne1 : 2 * (1 - u) ≠ 0)
    (hne2 : 1 + rho ≠ 0) (ebet : bet = u * (2 - u) / (2 - 2 * u + u ^ 2))
    (erho : rho = u ^ 2 / (2 * (1 - u))) (ecc : cc = u + rho) :
    cc / (1 + rho) = bet := by
  subst ecc erho ebet
  grind

/-- The arc's radius divided by its centre's distance from the axis equals u/(2 − u). -/
theorem ratio_of_arc_radius_to_centre_distance (u rho cc ep : ℝ) (hu : 0 < u) (hne : 2 * (1 - u) ≠ 0) (hne1 : 2 - u ≠ 0) (hne2 : cc ≠ 0)
    (erho : rho = u ^ 2 / (2 * (1 - u))) (ecc : cc = u + rho) (eep : ep = u / (2 - u)) :
    rho / cc = ep := by
  subst eep ecc erho
  grind

/-- The curvature difference 2 − 1/u + 1/rho between a sphere and the bottom of the neck equals 2(1 − 3u/2 + u²)/u², in units of 1/Rs. -/
theorem curvature_difference_between_sphere_and_neck_bottom (u dK rho : ℝ) (hu : 0 < u) (hne : 2 * (1 - u) ≠ 0) (hne1 : rho ≠ 0)
    (edK : dK = 2 * (1 - 3 * u / 2 + u ^ 2) / u ^ 2) (erho : rho = u ^ 2 / (2 * (1 - u))) :
    2 - 1 / u + 1 / rho = dK := by
  subst erho edK
  field_simp
  ring

/-- With rho, dK and cp = (1 − u + u²/2)/(1 − u)² expressed in u, the factor rho²·cp/dK in the neck's equation of motion equals u⁶·PP/8. -/
theorem geometric_factor_of_neck_growth_rate (u PP cp dK rho : ℝ) (hu : 0 < u) (hne : (1 - u) ^ 4 * (1 - 3 * u / 2 + u ^ 2) ≠ 0)
    (hne1 : (1 - u) ^ 2 ≠ 0) (hne2 : 2 * (1 - u) ≠ 0) (hne3 : dK ≠ 0)
    (ePP : PP = (1 - u + u ^ 2 / 2) / ((1 - u) ^ 4 * (1 - 3 * u / 2 + u ^ 2)))
    (ecp : cp = (1 - u + u ^ 2 / 2) / (1 - u) ^ 2)
    (edK : dK = 2 * (1 - 3 * u / 2 + u ^ 2) / u ^ 2) (erho : rho = u ^ 2 / (2 * (1 - u))) :
    rho ^ 2 * cp / dK = u ^ 6 * PP / 8 := by
  subst erho edK ecp ePP
  field_simp
  ring

/-- The expression for the current profile, g(th) = ((1 + ep·bet)·sin th − bet·th − ep·(th + sin th·cos th)/2)/(1 − ep·cos th), reduces to sin th when ep and bet are evaluated at u = 0. -/
theorem current_profile_at_zero_relative_neck_is_sine (th : ℝ) (hth : 0 < th) (hne : 1 - 0 / (2 - 0) * cos th ≠ 0)
    (hne1 : 2 - 2 * 0 + 0 ^ 2 ≠ 0) :
    ((1 + 0 / (2 - 0) * (0 * (2 - 0) / (2 - 2 * 0 + 0 ^ 2))) * sin th - 0 * (2 - 0) / (2 - 2 * 0 + 0 ^ 2) * th - 0 / (2 - 0) * (th + sin th * cos th) / 2) / (1 - 0 / (2 - 0) * cos th) = sin th := by
  ring

/-- Two rims, each of circumference 2π·xs and each carrying the current per unit length Bs divided by the square of the small-neck arc radius xs²/(2Rs), together deliver the volume 16π·Bs·Rs²/xs³ per unit time. -/
theorem small_neck_volume_inflow_through_two_rims (xs Rs Bs : ℝ) (hxs : 0 < xs) (hRs : 0 < Rs) (hBs : 0 < Bs) :
    4 * π * xs * Bs / (xs ^ 2 / (2 * Rs)) ^ 2 = 16 * π * Bs * Rs ^ 2 / xs ^ 3 := by
  field_simp
  ring

end NeckGeometryAndSurfaceDiffusionCurrent
